import Mathlib

/-!
# Steady atomic oxygen in ozone decay

Ozone decays in an isothermal gas of O₃ and O₂ at constant volume by O₃ + M → O + O₂ + M (rate constant a), O + O₂ + M → O₃ + M (b) and O + O₃ → 2 O₂ (g). O₃ and O₂ are equally efficient third bodies M.

The concentrations are x = [O₃], z = [O₂] and Ms = x + z. An O atom is lost by recombination with frequency uu and by attack on ozone with frequency vv; Ls = uu + vv and bs = uu/vv. The steady O concentration is ys, and rs is the steady-oxygen law for the ozone loss rate. At time t after a start without O atoms, yl is the O concentration with x and z held fixed. dys is the time derivative of ys when x changes at rate −rs and z at rate 3rs/2, and ds is the first-order deviation of [O] from ys.
-/

open Real

namespace SteadyAtomicOxygenInOzoneDecay

/-- When the O concentration has its steady value ys, the net ozone loss rate from the three steps equals rs. -/
theorem ozone_loss_rate_at_steady_oxygen (x z a b g Ms rs uu vv Ls ys : ℝ) (hx : 0 < x) (hz : 0 < z) (ha : 0 < a) (hb : 0 < b)
    (hg : 0 < g) (eMs : Ms = x + z)
    (ers : rs = 2 * a * g * Ms * x ^ 2 / (b * Ms * z + g * x)) (euu : uu = b * Ms * z)
    (evv : vv = g * x) (eLs : Ls = uu + vv) (eys : ys = a * Ms * x / Ls) :
    a * Ms * x - (uu - vv) * ys = rs := by
  subst eys eLs evv euu ers eMs
  field_simp
  ring

/-- With the O₃ and O₂ concentrations held fixed, the exponential approach yl to the steady O concentration satisfies the rate equation for atomic oxygen. -/
theorem startup_oxygen_satisfies_balance (x z a b g t Ms uu vv Ls ys yl : ℝ) (hx : 0 < x) (hz : 0 < z) (ha : 0 < a) (hb : 0 < b)
    (hg : 0 < g) (ht : 0 < t) (eMs : Ms = x + z) (euu : uu = b * Ms * z) (evv : vv = g * x)
    (eLs : Ls = uu + vv) (eys : ys = a * Ms * x / Ls) (eyl : yl = ys * (1 - exp ((-Ls) * t))) :
    deriv (fun t ↦ a * (x + z) * x / (b * (x + z) * z + g * x) * (1 - exp ((-(b * (x + z) * z + g * x)) * t))) t = a * Ms * x - Ls * yl := by
  subst eyl eys eLs evv euu eMs
  have hder : HasDerivAt (fun t ↦ a * (x + z) * x / (b * (x + z) * z + g * x) * (1 - exp ((-(b * (x + z) * z + g * x)) * t))) _ t :=
    (((hasDerivAt_id' _).const_mul (-(b * (x + z) * z + g * x))).exp.const_sub 1).const_mul (a * (x + z) * x / (b * (x + z) * z + g * x))
  rw [hder.deriv]
  field_simp
  ring

/-- With the O concentration yl, the net ozone loss rate is rs times 1 + (bs − 1)/2 · exp(−Ls·t). -/
theorem ozone_loss_rate_during_startup (x z a b g t Ms uu vv Ls bs rs ys yl : ℝ) (hx : 0 < x) (hz : 0 < z) (ha : 0 < a)
    (hb : 0 < b) (hg : 0 < g) (ht : 0 < t) (eMs : Ms = x + z) (euu : uu = b * Ms * z)
    (evv : vv = g * x) (eLs : Ls = uu + vv) (ebs : bs = uu / vv)
    (ers : rs = 2 * a * g * Ms * x ^ 2 / (b * Ms * z + g * x)) (eys : ys = a * Ms * x / Ls)
    (eyl : yl = ys * (1 - exp ((-Ls) * t))) :
    a * Ms * x - (uu - vv) * yl = rs * (1 + (bs - 1) / 2 * exp ((-Ls) * t)) := by
  subst eyl eys ers ebs eLs evv euu eMs
  field_simp
  ring

/-- The deviation −dys/Ls, obtained from the drift of the steady O concentration, equals ys·rs/Ls² · (uu/x + 3uu/(2z) − vv/(2Ms)). -/
theorem oxygen_lag_from_steady_value_drift (x z a b g Ms uu vv Ls rs ys ds dys : ℝ) (hx : 0 < x) (hz : 0 < z) (ha : 0 < a)
    (hb : 0 < b) (hg : 0 < g) (eMs : Ms = x + z) (euu : uu = b * Ms * z) (evv : vv = g * x)
    (eLs : Ls = uu + vv) (ers : rs = 2 * a * g * Ms * x ^ 2 / (b * Ms * z + g * x))
    (eys : ys = a * Ms * x / Ls)
    (eds : ds = ys * rs / Ls ^ 2 * (uu / x + 3 * uu / (2 * z) - vv / (2 * Ms)))
    (edys : dys = deriv (fun x ↦ a * (x + z) * x / (b * (x + z) * z + g * x)) x * (-rs) + deriv (fun z ↦ a * (x + z) * x / (b * (x + z) * z + g * x)) z * (3 * rs / 2)) :
    (-dys) / Ls = ds := by
  subst edys eds eys ers eLs evv euu eMs
  have hder1 : HasDerivAt (fun x ↦ a * (x + z) * x / (b * (x + z) * z + g * x)) _ x :=
    ((((hasDerivAt_id' _).add_const z).const_mul a).fun_mul (hasDerivAt_id' _)).fun_div (((((hasDerivAt_id' _).add_const z).const_mul b).mul_const z).fun_add ((hasDerivAt_id' _).const_mul g)) (by positivity)
  have hder2 : HasDerivAt (fun z ↦ a * (x + z) * x / (b * (x + z) * z + g * x)) _ z :=
    ((((hasDerivAt_id' _).const_add x).const_mul a).mul_const x).fun_div (((((hasDerivAt_id' _).const_add x).const_mul b).fun_mul (hasDerivAt_id' _)).add_const (g * x)) (by positivity)
  rw [hder1.deriv, hder2.deriv]
  field_simp
  ring

end SteadyAtomicOxygenInOzoneDecay
